import Mathlib

/-!
# Voigt and Reuss averages of the elastic moduli of a polycrystal

A polycrystal consists of identical, linearly elastic grains with uniformly distributed orientations. For the stiffness C or compliance S, written X, hh = X_aabb and tt = X_abab (repeated indices summed); d1, d2, d3 are the components δ_ij·δ_kl, δ_ik·δ_jl, δ_il·δ_jk. The orientation average of X is taken as given: (4hh−2tt)/30·d1 + (3tt−hh)/30·(d2+d3). Averaging C gives the Voigt shear modulus G_V = (3tt−hh)/30; averaging S gives the Reuss one through 1/G_R = 2(3tt−hh)/15.

For a cubic crystal, kk = (C₁₁+2C₁₂)/3 is the bulk modulus, xp = (C₁₁−C₁₂)/2 and x44 = C₄₄ are the shear constants, and zz = x44/xp is the anisotropy ratio. For an isotropic solid, kk and gg are the bulk and shear moduli, Young's modulus is E = 1/S₁₁₁₁, and Poisson's ratio is ν = −S₁₁₂₂/S₁₁₁₁. All moduli are positive.
-/

open Real

namespace VoigtAndReussAveragesOfThe

/-- A component of the orientation-averaged elastic tensor equals hh/3 times that of the hydrostatic projector, d1/3, plus (3tt − hh)/15 times that of the deviatoric projector, (d2 + d3)/2 − d1/3. -/
theorem averaged_tensor_in_hydrostatic_and_deviatoric_projectors (hh tt d1 d2 d3 : ℝ) (hhh : 0 < hh) (htt : 0 < tt) :
    (4 * hh - 2 * tt) / 30 * d1 + (3 * tt - hh) / 30 * (d2 + d3) = hh / 3 * (d1 / 3) + (3 * tt - hh) / 15 * ((d2 + d3) / 2 - d1 / 3) := by
  ring

/-- For an isotropic solid with S₁₁₁₁ = 1/(9kk) + 1/(3gg), Young's modulus 1/S₁₁₁₁ equals 9·kk·gg/(3kk + gg). -/
theorem young_modulus_from_bulk_and_shear_moduli (kk gg : ℝ) (hkk : 0 < kk) (hgg : 0 < gg) :
    1 / (1 / (9 * kk) + 1 / (3 * gg)) = 9 * kk * gg / (3 * kk + gg) := by
  field_simp
  ring

/-- For an isotropic solid with S₁₁₂₂ = 1/(9kk) − 1/(6gg) and S₁₁₁₁ = 1/(9kk) + 1/(3gg), Poisson's ratio −S₁₁₂₂/S₁₁₁₁ equals (3kk − 2gg)/(2(3kk + gg)). -/
theorem poisson_ratio_from_bulk_and_shear_moduli (kk gg : ℝ) (hkk : 0 < kk) (hgg : 0 < gg) :
    (-(1 / (9 * kk) - 1 / (6 * gg))) / (1 / (9 * kk) + 1 / (3 * gg)) = (3 * kk - 2 * gg) / (2 * (3 * kk + gg)) := by
  field_simp
  ring

/-- With the values hh = 9kk and tt = 3kk + 4xp + 6·x44 of a cubic stiffness, the Voigt shear modulus (3tt − hh)/30 is the arithmetic mean of xp and x44 with weights 2/5 and 3/5. -/
theorem cubic_voigt_shear_modulus_is_weighted_arithmetic_mean (x44 xp kk : ℝ) (hx44 : 0 < x44) (hxp : 0 < xp) (hkk : 0 < kk) :
    (3 * (3 * kk + 4 * xp + 6 * x44) - 9 * kk) / 30 = (2 * xp + 3 * x44) / 5 := by
  ring

/-- With the values hh = 1/kk and tt = 1/(3kk) + 1/xp + 3/(2·x44) of a cubic compliance, the reciprocal Reuss shear modulus 2(3tt − hh)/15 is the mean of 1/xp and 1/x44 with weights 2/5 and 3/5. -/
theorem cubic_reuss_shear_modulus_is_weighted_harmonic_mean (x44 xp kk : ℝ) (hx44 : 0 < x44) (hxp : 0 < xp) (hkk : 0 < kk) :
    2 * (3 * (1 / (3 * kk) + 1 / xp + 3 / (2 * x44)) - 1 / kk) / 15 = (2 / xp + 3 / x44) / 5 := by
  ring

/-- For cubic grains with positive anisotropy ratio zz, the ratio G_V/G_R, written as (2 + 3zz)(2 + 3/zz)/25, equals 1 + 6(zz − 1)²/(25zz). -/
theorem voigt_reuss_shear_ratio_in_terms_of_anisotropy (zz : ℝ) (hzz : 0 < zz) :
    (2 + 3 * zz) * (2 + 3 / zz) / 25 = 1 + 6 * (zz - 1) ^ 2 / (25 * zz) := by
  field_simp
  ring

/-- At fixed bulk modulus kk, the derivative of Young's modulus of an isotropic solid with respect to the shear modulus gg is 27kk²/(3kk + gg)². -/
theorem young_modulus_derivative_with_respect_to_shear_modulus (kk gg : ℝ) (hkk : 0 < kk) (hgg : 0 < gg) :
    deriv (fun gg ↦ 9 * kk * gg / (3 * kk + gg)) gg = 27 * kk ^ 2 / (3 * kk + gg) ^ 2 := by
  have hder : HasDerivAt (fun gg ↦ 9 * kk * gg / (3 * kk + gg)) _ gg :=
    ((hasDerivAt_id' _).const_mul (9 * kk)).fun_div ((hasDerivAt_id' _).const_add (3 * kk)) (by positivity)
  rw [hder.deriv]
  ring

/-- At fixed bulk modulus kk, the derivative of Poisson's ratio of an isotropic solid with respect to the shear modulus gg is −9kk/(2(3kk + gg)²). -/
theorem poisson_ratio_derivative_with_respect_to_shear_modulus (kk gg : ℝ) (hkk : 0 < kk) (hgg : 0 < gg) :
    deriv (fun gg ↦ (3 * kk - 2 * gg) / (2 * (3 * kk + gg))) gg = (-9) * kk / (2 * (3 * kk + gg) ^ 2) := by
  have hder : HasDerivAt (fun gg ↦ (3 * kk - 2 * gg) / (2 * (3 * kk + gg))) _ gg :=
    (((hasDerivAt_id' _).const_mul 2).const_sub (3 * kk)).fun_div (((hasDerivAt_id' _).const_add (3 * kk)).const_mul 2) (by positivity)
  rw [hder.deriv]
  field_simp
  ring

end VoigtAndReussAveragesOfThe
